import Mathlib

/-!
# Filling radius of a cloud of fractal aggregates: response to a rise in fractal dimension

Powder blown off a filter forms a uniform cloud of equal fractal aggregates. Here p is the cloud's solid volume fraction and D is the size-independent fractal dimension. An aggregate of radius R contains (R/a)^D primary spheres of radius a, so the aggregates' spherical envelopes, with overlaps not subtracted, occupy the volume fraction p(R/a)^(3 − D). This equals 1 at the filling radius R*, given by ln(R*/a) = log(1/p)/(3 − D), where log is the natural logarithm.

The symbol d > 0 is a rise of the fractal dimension from D to D + d at fixed p and a. The first-order estimate of the resulting change in ln R* is log(1/p)·d/(3 − D)². The model has 0 < p < 1 and fractal dimensions of at least 1 and below 3. The theorems are algebraic identities between these expressions, for nonzero denominators.
-/

open Real

namespace FillingRadiusOfACloudOf

/-- When the fractal dimension rises from D to D + d, the change in ln R*, namely log(1/p)/(3 − D − d) − log(1/p)/(3 − D), equals log(1/p)·d/((3 − D)(3 − D − d)). -/
theorem log_filling_radius_change_with_fractal_dimension (p D d : ℝ) (hp : 0 < p) (hD : 0 < D) (hd : 0 < d) (hne : 3 - D - d ≠ 0)
    (hne1 : 3 - D ≠ 0) (hne2 : (3 - D) * (3 - D - d) ≠ 0) :
    log (1 / p) / (3 - D - d) - log (1 / p) / (3 - D) = log (1 / p) * d / ((3 - D) * (3 - D - d)) := by
  field_simp
  ring

/-- For a rise d in fractal dimension, the exact change in ln R* minus its first-order estimate equals log(1/p)·d²/((3 − D)²(3 − D − d)). -/
theorem log_filling_radius_change_minus_first_order_estimate (p D d : ℝ) (hp : 0 < p) (hD : 0 < D) (hd : 0 < d) (hne : (3 - D) * (3 - D - d) ≠ 0)
    (hne1 : (3 - D) ^ 2 ≠ 0) (hne2 : (3 - D) ^ 2 * (3 - D - d) ≠ 0) :
    log (1 / p) * d / ((3 - D) * (3 - D - d)) - log (1 / p) * d / (3 - D) ^ 2 = log (1 / p) * d ^ 2 / ((3 - D) ^ 2 * (3 - D - d)) := by
  grind

end FillingRadiusOfACloudOf
